import Mathlib

/-!
# Self-trapping of a carrier in a deformable network: energies and barrier height

A charge carrier in an oxide network can be trapped by the distortion it causes. The network is slow and harmonic, the coupling is linear in the distortion, and energies count from a free carrier at the band bottom of the undistorted network.

A carrier of radius r has the confinement energy T/r², the short-range coupling energy −D/r³ and the polar coupling energy −P/r. Without the polar term, the barrier lies at the radius 3D/(2T).

In another description, a potential well with distortion energy U and a bound level at −x is made narrower by a factor b and deeper by b². Its total energy is then Ub − xb².

For a distortion of a single site, V is the lowering of the site energy, B half the bandwidth and Er the one-site relaxation energy. The density of states at the site is semi-elliptic.
-/

open Real

namespace SelfTrappingOfACarrierIn

/-- The derivative of the carrier energy T/r² − D/r³ − P/r with respect to the radius r is (Pr² − 2Tr + 3D)/r⁴. -/
theorem deriv_carrier_energy_wrt_radius (r T D P : ℝ) (hr : 0 < r) (hT : 0 < T) (hD : 0 < D) (hP : 0 < P) :
    deriv (fun r ↦ T / r ^ 2 - D / r ^ 3 - P / r) r = (P * r ^ 2 - 2 * T * r + 3 * D) / r ^ 4 := by
  have hder : HasDerivAt (fun r ↦ T / r ^ 2 - D / r ^ 3 - P / r) _ r :=
    (((hasDerivAt_const _ T).fun_div ((hasDerivAt_id' _).fun_pow 2) (by positivity)).fun_sub ((hasDerivAt_const _ D).fun_div ((hasDerivAt_id' _).fun_pow 3) (by positivity))).fun_sub ((hasDerivAt_const _ P).fun_div (hasDerivAt_id' _) (by positivity))
  rw [hder.deriv]
  field_simp
  ring

/-- Without polar coupling, a carrier of radius 3D/(2T) has the energy 4T³/(27D²). -/
theorem short_range_energy_at_barrier_radius (T D : ℝ) (hT : 0 < T) (hD : 0 < D) :
    T / (3 * D / (2 * T)) ^ 2 - D / (3 * D / (2 * T)) ^ 3 = 4 * T ^ 3 / (27 * D ^ 2) := by
  field_simp
  ring

/-- At the scale factor b = U/(2x), the total energy Ub − xb² of the scaled well equals U²/(4x). -/
theorem scaled_well_energy_at_half_ratio (U x : ℝ) (hU : 0 < U) (hx : 0 < x) :
    U * (U / (2 * x)) - x * (U / (2 * x)) ^ 2 = U ^ 2 / (4 * x) := by
  field_simp
  ring

/-- Half of the short-range energy gain D/r³, taken at the radius r = 3D/(2T), equals 4T³/(27D²). -/
theorem half_short_range_gain_at_barrier_radius (T D : ℝ) (hT : 0 < T) (hD : 0 < D) :
    D / (2 * (3 * D / (2 * T)) ^ 3) = 4 * T ^ 3 / (27 * D ^ 2) := by
  field_simp
  ring

/-- The distortion energy V²/(4Er) plus the energy −V − B²/(4V) + B of the bound level, measured from the band bottom, equals V²/(4Er) − (V − B/2)²/V. -/
theorem one_site_adiabatic_energy_eq (B V Er : ℝ) (hB : 0 < B) (hV : 0 < V) (hEr : 0 < Er) :
    V ^ 2 / (4 * Er) - V - B ^ 2 / (4 * V) + B = V ^ 2 / (4 * Er) - (V - B / 2) ^ 2 / V := by
  field_simp
  ring

end SelfTrappingOfACarrierIn
